import Mathlib

/-!
# Algebraic steps toward the virtual-interface equation of ellipsometry

An ellipsometer observes a growing planar, isotropic, nonmagnetic film at incidence angle φ and vacuum wavenumber k₀; Sv = sin φ, C2 = cos²φ. Yv and Zv are the normalized surface admittance (s polarization) and impedance (p polarization), and Dv = Yv·Zv−C2. The reading determines Qv = Sv²(Yv−Zv)/Dv and the pseudo-dielectric function epv = Qv²+Sv², with nv = √epv. Solving for Zv gives Zel = (Sv²·Yv+C2·Qv)/Mv, where Mv = Qv·Yv+Sv². The s-wave counterpart of epv is eYv = Yv²+Sv², and etav = Yv−Qv is the mismatch.

Replacing the buried sample by a homogeneous pseudo-substrate (etav = 0) gives the virtual-interface equation ε²−(1+epv−Kv)ε+epv = 0 for the dielectric function ε of the material being deposited. Here Kv = (epv−1)·epv′/(2ik₀·epv·Qv), the prime denoting the derivative with respect to film thickness. The theorems take all variables real, with Yv, Zv, Sv, Qv, Kv, nv positive.
-/

open Real

namespace AlgebraicStepsTowardTheVirtualInterface

/-- With the impedance Zel expressed through the admittance Yv and the measured Qv, the denominator Yv·Zel − C2 equals Sv²(Yv² − C2)/Mv. -/
theorem denominator_with_impedance_eliminated (Yv Qv Sv C2 Mv Zel : ℝ) (hYv : 0 < Yv) (hQv : 0 < Qv) (hSv : 0 < Sv)
    (eC2 : C2 = 1 - Sv ^ 2) (eMv : Mv = Qv * Yv + Sv ^ 2)
    (eZel : Zel = (Sv ^ 2 * Yv + C2 * Qv) / Mv) :
    Yv * Zel - C2 = Sv ^ 2 * (Yv ^ 2 - C2) / Mv := by
  subst eZel eMv eC2
  field_simp
  ring

/-- With the impedance Zel expressed through Yv and Qv, the difference Zel² − C2 equals (Yv² − C2)(Sv⁴ − C2·Qv²)/Mv². -/
theorem impedance_sq_sub_cos_sq_factorization (Yv Qv Sv C2 Mv Zel : ℝ) (hYv : 0 < Yv) (hQv : 0 < Qv) (hSv : 0 < Sv)
    (eC2 : C2 = 1 - Sv ^ 2) (eMv : Mv = Qv * Yv + Sv ^ 2)
    (eZel : Zel = (Sv ^ 2 * Yv + C2 * Qv) / Mv) :
    Zel ^ 2 - C2 = (Yv ^ 2 - C2) * (Sv ^ 4 - C2 * Qv ^ 2) / Mv ^ 2 := by
  subst eZel eMv eC2
  field_simp
  ring

/-- The combination Sv⁴ − C2·Qv² + (Sv²·Yv + C2·Qv)², a numerator in the thickness derivative of Qv, equals Sv²(eYv − C2·etav²). -/
theorem slope_numerator_in_terms_of_mismatch (Yv Qv Sv C2 eYv etav : ℝ) (hYv : 0 < Yv) (hQv : 0 < Qv) (hSv : 0 < Sv)
    (eC2 : C2 = 1 - Sv ^ 2) (eeYv : eYv = Yv ^ 2 + Sv ^ 2) (eetav : etav = Yv - Qv) :
    Sv ^ 4 - C2 * Qv ^ 2 + (Sv ^ 2 * Yv + C2 * Qv) ^ 2 = Sv ^ 2 * (eYv - C2 * etav ^ 2) := by
  subst eetav eeYv eC2
  ring

/-- The discriminant (1 + nv² − Kv)² − 4nv² of the virtual-interface equation factorizes as ((nv + 1)² − Kv)((nv − 1)² − Kv). -/
theorem discriminant_factorization (Kv nv : ℝ) (hKv : 0 < Kv) (hnv : 0 < nv) :
    (1 + nv ^ 2 - Kv) ^ 2 - 4 * nv ^ 2 = ((nv + 1) ^ 2 - Kv) * ((nv - 1) ^ 2 - Kv) := by
  ring

end AlgebraicStepsTowardTheVirtualInterface
